import Mathlib

/-!
# Landau theory of a chiral superconductor under shear strain

A tetragonal superconductor with order parameter (ηx, ηy) has the Landau free-energy density f = al·n+F₄−g·Sⱼ, where F₄ = p1·n²+p2·|ηx²+ηy²|²+p3·X·Y. Here X = |ηx|², Y = |ηy|², n = X+Y and al = aa·(T−T₀), with T₀ the unstrained transition temperature. The coefficients aa, p1, p2, p3 are positive and independent of temperature and strain.

Shear strain couples to S₁ = X−Y (axial, j=1) or S₂ = 2Re(ηx*·ηy) (diagonal, j=2); g is the magnitude of coupling constant times strain.

The axial (1,0), diagonal (1,1) and chiral (1,±i) states have F₄/n² equal to K₁ = p1+p2, K₂ = p1+p2+p3/4 and K₃ = k3 = p1+p3/4. The symbol d is dⱼ = Kⱼ−K₃, assumed positive, so the unstrained state is chiral; ρⱼ = K₃/dⱼ. Strain splits the transition into an upper one and a lower, chiral one. Specific-heat jumps refer to C/T.
-/

open Real

namespace LandauTheoryOfAChiralSuperconductor

/-- The logarithmic derivative of the unstrained chiral specific-heat jump aa²/(2K₃) with respect to p3 is −1/(4K₃). -/
theorem log_chiral_jump_deriv_wrt_p3 (p1 p3 aa : ℝ) (hp1 : 0 < p1) (hp3 : 0 < p3) (haa : 0 < aa) :
    deriv (fun p3 ↦ log (aa ^ 2 / (2 * (p1 + p3 / 4)))) p3 = (-1) / (4 * (p1 + p3 / 4)) := by
  have hder : HasDerivAt (fun p3 ↦ log (aa ^ 2 / (2 * (p1 + p3 / 4)))) _ p3 :=
    ((hasDerivAt_const _ (aa ^ 2)).fun_div ((((hasDerivAt_id' _).div_const 4).const_add p1).const_mul 2) (by positivity)).log (by positivity)
  rw [hder.deriv]
  field_simp
  ring

/-- At relative phase ±π/2 between the components, the quartic energy p1·(X+Y)² + p2·(X−Y)² + p3·X·Y equals K₁·(X²+Y²) + 2(2K₃−K₁)·X·Y. -/
theorem quartic_energy_at_quarter_phase (p1 p2 p3 X Y : ℝ) (hp1 : 0 < p1) (hp2 : 0 < p2) (hp3 : 0 < p3) (hX : 0 < X) (hY : 0 < Y) :
    p1 * (X + Y) ^ 2 + p2 * (X - Y) ^ 2 + p3 * X * Y = (p1 + p2) * (X ^ 2 + Y ^ 2) + 2 * (2 * (p1 + p3 / 4) - (p1 + p2)) * X * Y := by
  ring

/-- The free energy (al−g)·n + Kⱼ·n² of the non-chiral state with Sⱼ = n, where Kⱼ = k3 + d, takes the value −(g−al)²/(4Kⱼ) at n = (g−al)/(2Kⱼ). -/
theorem free_energy_of_nonchiral_state (g k3 d al : ℝ) (hg : 0 < g) (hk3 : 0 < k3) (hd : 0 < d) :
    (al - g) * ((g - al) / (2 * (k3 + d))) + (k3 + d) * ((g - al) / (2 * (k3 + d))) ^ 2 = (-(g - al) ^ 2) / (4 * (k3 + d)) := by
  field_simp
  ring

/-- At the lower transition, al = −g·k3/d, the chiral free energy −al²/(4K₃) − g²/(4d) equals the non-chiral free energy −(g−al)²/(4Kⱼ). -/
theorem free_energies_agree_at_lower_transition (g k3 d : ℝ) (hg : 0 < g) (hk3 : 0 < k3) (hd : 0 < d) :
    (-((-g) * k3 / d) ^ 2) / (4 * k3) - g ^ 2 / (4 * d) = (-(g - (-g) * k3 / d) ^ 2) / (4 * (k3 + d)) := by
  field_simp
  ring

/-- The specific-heat jump (aa²/2)·(1/K₃ − 1/Kⱼ) at the lower transition is the fraction 1/(1+ρⱼ) of the unstrained jump aa²/(2K₃). -/
theorem lower_transition_share_of_specific_heat_jump (aa k3 d : ℝ) (haa : 0 < aa) (hk3 : 0 < k3) (hd : 0 < d) :
    aa ^ 2 / 2 * (1 / k3 - 1 / (k3 + d)) / (aa ^ 2 / (2 * k3)) = 1 / (1 + k3 / d) := by
  field_simp
  ring

/-- The ratio ρ₂/ρ₁ for diagonal and axial strain, written as (K₃/d₂)·(d₁/K₃) with d₂ = p2 and d₁ = p2 − p3/4, equals 1 − p3/(4·p2). -/
theorem diagonal_to_axial_rho_ratio (p1 p2 p3 : ℝ) (hp1 : 0 < p1) (hp2 : 0 < p2) (hp3 : 0 < p3) :
    (p1 + p3 / 4) / p2 * ((p2 - p3 / 4) / (p1 + p3 / 4)) = 1 - p3 / (4 * p2) := by
  field_simp

end LandauTheoryOfAChiralSuperconductor
